import Mathlib

/-!
# Vapour and temperature profiles around an evaporating water droplet

A spherical water droplet evaporates in a hot, quasi-steady gas with constant properties. Vapour leaves by flow and diffusion, while the carrier gas has no net flux. The droplet is at its steady temperature, and all heat reaching it arrives by conduction and is spent on evaporation.

Here r is the distance from the droplet's centre and m is the evaporation rate (mass per time). For the vapour mass fraction Y(r), w is the gas density times the vapour diffusivity, and yi is the vapour mass fraction far from the droplet. For the gas temperature T(r), kk is the thermal conductivity of the gas, ch the specific heat of the vapour, Lh the latent heat per mass, ti the temperature far from the droplet, and ta the droplet's surface temperature. All these quantities are taken as positive.
-/

open Real

namespace VapourAndTemperatureProfilesAroundAn

/-- For the vapour mass fraction Y(r) = 1 − (1 − yi)·exp(−m/(4π·w·r)), the vapour carried through a sphere of radius r by flow, m·Y, and by diffusion, −4π·r²·w·dY/dr, adds up to the evaporation rate m. -/
theorem vapour_profile_satisfies_mass_balance (r m w yi : ℝ) (hr : 0 < r) (hm : 0 < m) (hw : 0 < w) (hyi : 0 < yi) :
    m * (1 - (1 - yi) * exp ((-m) / (4 * π * w * r))) - 4 * π * r ^ 2 * w * deriv (fun r ↦ 1 - (1 - yi) * exp ((-m) / (4 * π * w * r))) r = m := by
  have hder : HasDerivAt (fun r ↦ 1 - (1 - yi) * exp ((-m) / (4 * π * w * r))) _ r :=
    (((hasDerivAt_const _ (-m)).fun_div ((hasDerivAt_id' _).const_mul (4 * π * w)) (by positivity)).exp.const_mul (1 - yi)).const_sub 1
  rw [hder.deriv]
  field_simp
  ring

/-- The temperature T(r) = ta − Lh/ch + (ti − ta + Lh/ch)·exp(−m·ch/(4π·kk·r)) satisfies 4π·r²·kk·dT/dr = m·(ch·(T − ta) + Lh). The heat conducted inward through a sphere of radius r thus equals the heat needed to evaporate the water and warm the vapour from ta to T(r). -/
theorem temperature_profile_satisfies_heat_balance (r m kk ch Lh ti ta : ℝ) (hr : 0 < r) (hm : 0 < m) (hkk : 0 < kk) (hch : 0 < ch)
    (hLh : 0 < Lh) (hti : 0 < ti) (hta : 0 < ta) :
    4 * π * r ^ 2 * kk * deriv (fun r ↦ ta - Lh / ch + (ti - ta + Lh / ch) * exp ((-m) * ch / (4 * π * kk * r))) r = m * (ch * ((-Lh) / ch + (ti - ta + Lh / ch) * exp ((-m) * ch / (4 * π * kk * r))) + Lh) := by
  have hder : HasDerivAt (fun r ↦ ta - Lh / ch + (ti - ta + Lh / ch) * exp ((-m) * ch / (4 * π * kk * r))) _ r :=
    (((hasDerivAt_const _ ((-m) * ch)).fun_div ((hasDerivAt_id' _).const_mul (4 * π * kk)) (by positivity)).exp.const_mul (ti - ta + Lh / ch)).const_add (ta - Lh / ch)
  rw [hder.deriv]
  field_simp
  ring

end VapourAndTemperatureProfilesAroundAn
